import Mathlib

/-!
# Integrands for time and shear in Alexander–Haasen creep

A crystal creeps by dislocation glide on one slip system at constant temperature and constant resolved shear stress τ. All dislocations, of density ρ, are mobile and screen the stress by A√ρ, with a constant A > 0, which leaves the effective stress τ − A√ρ. The glide speed is proportional to the m-th power of the effective stress. The shear rate is proportional to ρ times the glide speed, and the density grows at a rate proportional to ρ times the effective stress times the glide speed.

In the theorems, x = A√ρ/τ is the screened fraction of the applied stress, with 0 < x < 1 during creep. With t the time and γ the plastic shear, the premises make dt/dx proportional to 1/(x(1 − x)²) for m = 1, and dγ/dx proportional to x/(1 − x) for every m > 0.
-/

open Real

namespace IntegrandsForTimeAndShearIn

/-- The integrand of the creep time for m = 1, 1/(x(1 − x)²), is the sum of the partial fractions 1/x, 1/(1 − x) and 1/(1 − x)². -/
theorem creep_time_integrand_partial_fractions (x : ℝ) (hx : 0 < x) (hne : 1 - x ≠ 0) (hne1 : (1 - x) ^ 2 ≠ 0)
    (hne2 : x * (1 - x) ^ 2 ≠ 0) :
    1 / x + 1 / (1 - x) + 1 / (1 - x) ^ 2 = 1 / (x * (1 - x) ^ 2) := by
  field_simp
  ring

/-- The derivative of −x − ln(1 − x) with respect to the screened stress fraction x is x/(1 − x), the integrand of the accumulated shear up to a constant factor. -/
theorem creep_shear_integrand_antiderivative (x : ℝ) (hx : 0 < x) (hne : 1 - x ≠ 0) :
    deriv (fun x ↦ (-x) - log (1 - x)) x = x / (1 - x) := by
  have hder : HasDerivAt (fun x ↦ (-x) - log (1 - x)) _ x :=
    (hasDerivAt_id' _).fun_neg.fun_sub (((hasDerivAt_id' _).const_sub 1).log hne)
  rw [hder.deriv]
  field_simp
  ring

end IntegrandsForTimeAndShearIn
